import Mathlib

/-!
# MOSFET half-bridge: slope of the loss with die area and specific resistance of the drift layer

Two identical MOSFETs form a hard-switched half-bridge with supply voltage V, frequency f and rms load current I. Each has die area x, on-resistance R_sp/x and output charge Q_sp·x. The area-dependent loss of the bridge is taken as a/x + b·x, conduction plus capacitive loss, where a = I²·R_sp and b = f·V·Q_sp are independent of x.

The voltage is blocked by the uniformly doped drift layer of an abrupt, one-sided p⁺n junction, in the depletion approximation without built-in voltage. Bx is the breakdown voltage, Fx the critical field, ex the permittivity, qx the elementary charge and mx the electron mobility. The layer just becomes fully depleted at breakdown, so its thickness is d = 2·Bx/Fx and its donor density is N = ex·Fx²/(2·qx·Bx). Its specific resistance (resistance times area) is d/(qx·mx·N). All quantities are positive.
-/

open Real

namespace MosfetHalfBridgeSlopeOfThe

/-- The derivative of the loss a/x + b·x with respect to the die area x is b − a/x². -/
theorem deriv_loss_wrt_die_area (x a b : ℝ) (hx : 0 < x) (ha : 0 < a) (hb : 0 < b) :
    deriv (fun x ↦ a / x + b * x) x = b - a / x ^ 2 := by
  have hder : HasDerivAt (fun x ↦ a / x + b * x) _ x :=
    ((hasDerivAt_const _ a).fun_div (hasDerivAt_id' _) (by positivity)).fun_add ((hasDerivAt_id' _).const_mul b)
  rw [hder.deriv]
  ring

/-- With the thickness d = 2·Bx/Fx and the donor density N = ex·Fx²/(2·qx·Bx) inserted, the specific resistance d/(qx·mx·N) of the drift layer equals 4·Bx²/(ex·mx·Fx³). -/
theorem drift_layer_specific_resistance_from_breakdown_voltage (Bx Fx ex qx mx : ℝ) (hBx : 0 < Bx) (hFx : 0 < Fx) (hex : 0 < ex) (hqx : 0 < qx)
    (hmx : 0 < mx) :
    2 * Bx / Fx / (qx * mx * (ex * Fx ^ 2 / (2 * qx * Bx))) = 4 * Bx ^ 2 / (ex * mx * Fx ^ 3) := by
  field_simp
  ring

end MosfetHalfBridgeSlopeOfThe
